import Mathlib

/-!
# Germanium deposition from germanium tetrachloride in hydrogen

GeCl₄ enters a reactor with partial pressure p in excess hydrogen, whose partial pressure P stays constant, as does the total amount of gas. The tetrachloride is fully converted, and the outlet gas is in equilibrium with pure solid germanium at a uniform temperature. HCl and GeCl₂ hold all its chlorine, and GeCl₂ all its germanium. The pressure scale is s = P/K, where K is the equilibrium constant of Ge + 2 HCl ⇌ GeCl₂ + H₂.

The yield y is the germanium passed from gas to solid, expressed as a partial pressure and negative for etching. As a function of p it is s/8·(√(1 + 32p/s) − 1) − p. The equilibrium condition is 4(p + y)² = s(p − y). For a given yield yv, v stands for √(1 − 32yv/s), and pa and pb are the larger and the smaller inlet pressure.
-/

open Real

namespace GermaniumDepositionFromGermaniumTetrachlorideIn

/-- The derivative of the yield with respect to the inlet pressure p is 2/√(1 + 32p/s) − 1. -/
theorem deriv_yield_wrt_inlet_pressure (p s : ℝ) (hp : 0 < p) (hs : 0 < s) :
    deriv (fun p ↦ s / 8 * (√(1 + 32 * p / s) - 1) - p) p = 2 / √(1 + 32 * p / s) - 1 := by
  have hder : HasDerivAt (fun p ↦ s / 8 * (√(1 + 32 * p / s) - 1) - p) _ p :=
    (((((((hasDerivAt_id' _).const_mul 32).div_const s).const_add 1).sqrt (by positivity)).sub_const 1).const_mul (s / 8)).fun_sub (hasDerivAt_id' _)
  rw [hder.deriv]
  field_simp
  ring

/-- At the inlet pressure 3s/32 the yield is s/32. -/
theorem yield_at_three_thirty_seconds_of_scale (s : ℝ) (hs : 0 < s) :
    s / 8 * (√(1 + 32 * (3 * s / 32) / s) - 1) - 3 * s / 32 = s / 32 := by
  field_simp
  ring

/-- The square of the sum of inlet pressure and yield equals 8y(p − y) plus the square of p − 3y. -/
theorem sq_inlet_add_yield_eq_split (p y : ℝ) (hp : 0 < p) (hy : 0 < y) :
    (p + y) ^ 2 = 8 * y * (p - y) + (p - 3 * y) ^ 2 := by
  ring

/-- The larger inlet pressure, pa = s/8 − yv + sv/8, satisfies the equilibrium condition with the yield yv. -/
theorem larger_inlet_pressure_satisfies_equilibrium (s v yv pa : ℝ) (hs : 0 < s) (hv : 0 < v) (eyv : yv = s * (1 - v ^ 2) / 32)
    (epa : pa = s / 8 - yv + s * v / 8) :
    4 * (pa + yv) ^ 2 = s * (pa - yv) := by
  subst epa eyv
  ring

/-- The smaller inlet pressure, pb = s/8 − yv − sv/8, satisfies the equilibrium condition with the yield yv. -/
theorem smaller_inlet_pressure_satisfies_equilibrium (s v yv pb : ℝ) (hs : 0 < s) (hv : 0 < v) (eyv : yv = s * (1 - v ^ 2) / 32)
    (epb : pb = s / 8 - yv - s * v / 8) :
    4 * (pb + yv) ^ 2 = s * (pb - yv) := by
  subst epb eyv
  ring

end GermaniumDepositionFromGermaniumTetrachlorideIn
